import Mathlib

/-!
# Flory–Huggins mixing of a photoacid generator with a resist polymer

Flory–Huggins theory models a resist film as an incompressible, randomly mixed lattice (z neighbours per site) filled by a photoacid generator, the additive (Na sites per neutral ion pair), and polymer (Np sites per chain). x is the additive volume fraction; a = 1/√Na, b = 1/√Np. The composition-independent contact energies are eaa (additive–additive), eap (additive–polymer) and epp (polymer–polymer); chi = z[eap−(eaa+epp)/2]/kT is the interaction parameter. The mixing free energy per site, divided by kT, is f = (x/Na)·log(x) + ((1−x)/Np)·log(1−x) + chi·x(1−x).

chis is the spinodal value of chi, where f″(x) = 0; chic and phic are the critical interaction parameter and additive volume fraction. mua is the additive's chemical potential per molecule relative to pure additive, divided by kT; chi0 is the chi above which shedding pure additive lowers the free energy. Their formulas enter as hypotheses.
-/

open Real

namespace FloryHugginsMixingOfAPhotoacid

/-- The contact energy per site of the random mixture, minus that of the unmixed components, equals z[eap − (eaa + epp)/2]·x(1 − x). -/
theorem contact_energy_of_mixing (z eaa eap epp x : ℝ) (hz : 0 < z) (hx : 0 < x) :
    z / 2 * (eaa * x ^ 2 + 2 * eap * x * (1 - x) + epp * (1 - x) ^ 2) - z / 2 * (eaa * x + epp * (1 - x)) = z * (eap - (eaa + epp) / 2) * x * (1 - x) := by
  ring

/-- Twice the spinodal interaction parameter equals the composition-independent term (a + b)² plus the square [a(1 − x) − bx]² divided by x(1 − x). -/
theorem spinodal_completed_square (Na Np x a b chis : ℝ) (hNa : 0 < Na) (hNp : 0 < Np) (hx : 0 < x)
    (hne : Np * (1 - x) ≠ 0) (hne1 : x * (1 - x) ≠ 0) (ea : a = 1 / √Na) (eb : b = 1 / √Np)
    (echis : chis = (1 / (Na * x) + 1 / (Np * (1 - x))) / 2) :
    2 * chis = (a + b) ^ 2 + (a * (1 - x) - b * x) ^ 2 / (x * (1 - x)) := by
  subst echis eb ea
  grind

/-- The critical additive volume fraction √Np/(√Na + √Np) equals a/(a + b). -/
theorem critical_fraction_from_inverse_root_sizes (Na Np a b phic : ℝ) (hNa : 0 < Na) (hNp : 0 < Np) (ea : a = 1 / √Na) (eb : b = 1 / √Np)
    (ephic : phic = √Np / (√Na + √Np)) :
    phic = a / (a + b) := by
  subst ephic eb ea
  field_simp
  ring

/-- The discriminant of the spinodal quadratic 2·chi·x² − (2·chi + a² − b²)x + a² factors as [2·chi − (a + b)²][2·chi − (a − b)²]. -/
theorem spinodal_discriminant_factorization (Na Np chi a b : ℝ) (hNa : 0 < Na) (hNp : 0 < Np) (hchi : 0 < chi) (ea : a = 1 / √Na)
    (eb : b = 1 / √Np) :
    (2 * chi + a ^ 2 - b ^ 2) ^ 2 - 8 * chi * a ^ 2 = (2 * chi - (a + b) ^ 2) * (2 * chi - (a - b) ^ 2) := by
  subst eb ea
  ring

/-- At chi = chic = (a + b)²/2, the expression (2·chi + a² − b²)/(4·chi), the midpoint of the roots of the spinodal quadratic, equals the critical additive volume fraction. -/
theorem spinodal_root_midpoint_at_critical_chi_eq_critical_fraction (Na Np a b chic phic : ℝ) (hNa : 0 < Na) (hNp : 0 < Np) (ea : a = 1 / √Na)
    (eb : b = 1 / √Np) (echic : chic = (a + b) ^ 2 / 2) (ephic : phic = √Np / (√Na + √Np)) :
    (2 * chic + a ^ 2 - b ^ 2) / (4 * chic) = phic := by
  subst ephic echic eb ea
  field_simp
  ring

/-- When additive and polymer both occupy Na sites per molecule, the critical interaction parameter (1/√Na + 1/√Np)²/2 equals 2/Na. -/
theorem critical_chi_for_equal_sizes (Na : ℝ) (hNa : 0 < Na) :
    (1 / √Na + 1 / √Na) ^ 2 / 2 = 2 / Na := by
  field_simp
  rw [Real.sq_sqrt (by positivity)]
  ring

/-- The chemical potential of the additive equals Na(1 − x)² times the difference chi − chi0 between the interaction parameter and the threshold for shedding pure additive. -/
theorem additive_chemical_potential_proportional_to_chi_sub_chi0 (Na Np chi x chi0 mua : ℝ) (hNa : 0 < Na) (hNp : 0 < Np) (hchi : 0 < chi) (hx : 0 < x)
    (hne : Na * (1 - x) ^ 2 ≠ 0)
    (echi0 : chi0 = (-(log x + (1 - Na / Np) * (1 - x))) / (Na * (1 - x) ^ 2))
    (emua : mua = log x + (1 - Na / Np) * (1 - x) + chi * Na * (1 - x) ^ 2) :
    mua = Na * (1 - x) ^ 2 * (chi - chi0) := by
  subst emua echi0
  grind

/-- The binodal expression [log((1 − y)/x) − (1 − Na/Np)(1 − x − y)]/(Na[(1 − x)² − y²]), where y is the polymer volume fraction of the additive-rich phase, equals chi0 when evaluated at y = 0. -/
theorem binodal_expression_at_pure_additive_eq_chi0 (Na Np x chi0 : ℝ) (hNa : 0 < Na) (hNp : 0 < Np) (hx : 0 < x)
    (hne : Na * (1 - x) ^ 2 ≠ 0) (hne1 : Na * ((1 - x) ^ 2 - 0 ^ 2) ≠ 0)
    (echi0 : chi0 = (-(log x + (1 - Na / Np) * (1 - x))) / (Na * (1 - x) ^ 2)) :
    (log ((1 - 0) / x) - (1 - Na / Np) * (1 - x - 0)) / (Na * ((1 - x) ^ 2 - 0 ^ 2)) = chi0 := by
  subst echi0
  simp
  ring

end FloryHugginsMixingOfAPhotoacid
